import Mathlib

/-!
# Radial Dirac equation: the Coulomb ground state and the spherical square well

An electron is bound in a central potential. With large and small radial Dirac components P and Q/c, the limit c → ∞ gives Q = ħ(dP/dr + κP/r)/(2m), where κ = −1, +1, −2 for s₁/₂, p₁/₂, p₃/₂.

For the Coulomb potential −Z/r in atomic units, Pg is the nonrelativistic 1s function P at radius r.

For a spherical square well of radius R and depth V₀, s = r/R, xx/R is the inner wave number and yy/R the outer decay constant; fin and fout are the unnormalized inner and outer l = 1 solutions P. Matching at the edge involves D = (dP/ds + κP/s)/P at s = 1. In the last theorem xx and yy take their nonrelativistic values, so xx² + yy² = V₀/E_R with E_R = ħ²/(2mR²), and eform is an s level's order-1/c² shift in units of E_R²/(2mc²).
-/

open Real

namespace RadialDiracEquationTheCoulombGround

/-- For the Coulomb 1s function P = 2Z^(3/2) r exp(−Zr), the limiting rescaled small component Q = (dP/dr − P/r)/2 equals −ZP/2. -/
theorem coulomb_1s_limiting_small_component (r Z Pg : ℝ) (hr : 0 < r) (hZ : 0 < Z) (ePg : Pg = 2 * (√Z) ^ 3 * r * exp ((-Z) * r)) :
    (deriv (fun r ↦ 2 * (√Z) ^ 3 * r * exp ((-Z) * r)) r - Pg / r) / 2 = (-Z) * Pg / 2 := by
  subst ePg
  have hder : HasDerivAt (fun r ↦ 2 * (√Z) ^ 3 * r * exp ((-Z) * r)) _ r :=
    ((hasDerivAt_id' _).const_mul (2 * (√Z) ^ 3)).fun_mul ((hasDerivAt_id' _).const_mul (-Z)).exp
  rw [hder.deriv]
  field_simp
  ring

/-- The l = 1 solution inside the well, P = sin(xx·s)/(xx·s) − cos(xx·s), satisfies dP/ds + P/s = xx·sin(xx·s). -/
theorem inner_p_wave_derivative_identity (s xx fin : ℝ) (hs : 0 < s) (hxx : 0 < xx)
    (efin : fin = sin (xx * s) / (xx * s) - cos (xx * s)) :
    deriv (fun s ↦ sin (xx * s) / (xx * s) - cos (xx * s)) s + fin / s = xx * sin (xx * s) := by
  subst efin
  have hder : HasDerivAt (fun s ↦ sin (xx * s) / (xx * s) - cos (xx * s)) _ s :=
    (((hasDerivAt_id' _).const_mul xx).sin.fun_div ((hasDerivAt_id' _).const_mul xx) (by positivity)).fun_sub ((hasDerivAt_id' _).const_mul xx).cos
  rw [hder.deriv]
  field_simp
  ring

/-- The l = 1 solution outside the well, P = exp(−yy·s)(1 + 1/(yy·s)), satisfies dP/ds + P/s = −yy·exp(−yy·s). -/
theorem outer_p_wave_derivative_identity (s yy fout : ℝ) (hs : 0 < s) (hyy : 0 < yy)
    (efout : fout = exp ((-yy) * s) * (1 + 1 / (yy * s))) :
    deriv (fun s ↦ exp ((-yy) * s) * (1 + 1 / (yy * s))) s + fout / s = (-yy) * exp ((-yy) * s) := by
  subst efout
  have hder : HasDerivAt (fun s ↦ exp ((-yy) * s) * (1 + 1 / (yy * s))) _ s :=
    ((hasDerivAt_id' _).const_mul (-yy)).exp.fun_mul (((hasDerivAt_const _ 1).fun_div ((hasDerivAt_id' _).const_mul yy) (by positivity)).const_add 1)
  rw [hder.deriv]
  field_simp
  ring

/-- For the inner s₁/₂ solution P = sin(xx·s), with κ = −1 and sin xx ≠ 0, the ratio D at the edge of the well equals xx·cot xx − 1. -/
theorem inner_edge_ratio_s_half (xx : ℝ) (hxx : 0 < xx) (hne : sin (xx * 1) ≠ 0) (hne1 : sin xx ≠ 0) :
    (deriv (fun s ↦ sin (xx * s)) 1 - sin (xx * 1) / 1) / sin (xx * 1) = xx * cos xx / sin xx - 1 := by
  have hder : HasDerivAt (fun s ↦ sin (xx * s)) _ 1 :=
    ((hasDerivAt_id' _).const_mul xx).sin
  rw [hder.deriv]
  field_simp

/-- For the inner p₁/₂ solution, with κ = +1, the ratio D at the edge of the well equals xx²/(1 − xx·cot xx), provided sin xx and the denominators are nonzero. -/
theorem inner_edge_ratio_p_half (xx : ℝ) (hxx : 0 < xx) (hne : sin (xx * 1) / (xx * 1) - cos (xx * 1) ≠ 0)
    (hne1 : 1 - xx * cos xx / sin xx ≠ 0) (hne2 : sin xx ≠ 0) :
    (deriv (fun s ↦ sin (xx * s) / (xx * s) - cos (xx * s)) 1 + (sin (xx * 1) / (xx * 1) - cos (xx * 1)) / 1) / (sin (xx * 1) / (xx * 1) - cos (xx * 1)) = xx ^ 2 / (1 - xx * cos xx / sin xx) := by
  have hder : HasDerivAt (fun s ↦ sin (xx * s) / (xx * s) - cos (xx * s)) _ 1 :=
    (((hasDerivAt_id' _).const_mul xx).sin.fun_div ((hasDerivAt_id' _).const_mul xx) (by positivity)).fun_sub ((hasDerivAt_id' _).const_mul xx).cos
  rw [hder.deriv]
  field_simp
  ring

/-- For the outer p₃/₂ solution, with κ = −2, the ratio D at the edge of the well equals −yy²/(1 + yy) − 3. -/
theorem outer_edge_ratio_p_three_halves (yy : ℝ) (hyy : 0 < yy) :
    (deriv (fun s ↦ exp ((-yy) * s) * (1 + 1 / (yy * s))) 1 - 2 * (exp ((-yy) * 1) * (1 + 1 / (yy * 1))) / 1) / (exp ((-yy) * 1) * (1 + 1 / (yy * 1))) = (-yy ^ 2) / (1 + yy) - 3 := by
  have hder : HasDerivAt (fun s ↦ exp ((-yy) * s) * (1 + 1 / (yy * s))) _ 1 :=
    ((hasDerivAt_id' _).const_mul (-yy)).exp.fun_mul (((hasDerivAt_const _ 1).fun_div ((hasDerivAt_id' _).const_mul yy) (by positivity)).const_add 1)
  rw [hder.deriv]
  field_simp
  ring

/-- The closed form eform = xx²·yy·(2 + yy − xx²)/(1 + yy) satisfies (yy + v)(eform + xx⁴)/(2xx²) + (eform + yy⁴)/(2yy) = v(1 + yy), where v = xx² + yy². This equation is the Dirac matching condition for s levels of the well at first order in 1/c². -/
theorem s_level_shift_satisfies_first_order_matching (xx yy eform : ℝ) (hxx : 0 < xx) (hyy : 0 < yy)
    (eeform : eform = xx ^ 2 * yy * (2 + yy - xx ^ 2) / (1 + yy)) :
    (yy + xx ^ 2 + yy ^ 2) * (eform + xx ^ 4) / (2 * xx ^ 2) + (eform + yy ^ 4) / (2 * yy) = (xx ^ 2 + yy ^ 2) * (1 + yy) := by
  subst eeform
  field_simp
  ring

end RadialDiracEquationTheCoulombGround
